import Mathlib

/-!
# Spherical Bessel derivatives for the exchange hole of the uniform electron gas

In a uniform gas of electrons of one spin, plane waves fill a Fermi sphere of radius k_F and give a density n. The density matrix at separation u is n·F(x), with F(x) = 3j₁(x)/x, and the exchange hole is −n·F(x)². The Coulomb potential of this hole, the Slater potential, is proportional to the integral of j₁(x)²/x over x > 0. The theorems give the derivatives that lead to an antiderivative of this integrand.

The variable x = k_F·u is the dimensionless separation and is assumed positive. The symbol ja is the value of the spherical Bessel function j₀(x) = sin x / x, and jb is the value of j₁(x) = (sin x − x cos x)/x². Derivatives are taken with respect to x.
-/

open Real

namespace SphericalBesselDerivativesForTheExchange

/-- For x > 0, the derivative of the spherical Bessel function j₀ is −j₁(x). -/
theorem deriv_j0_eq_neg_j1 (x jb : ℝ) (hx : 0 < x) (ejb : jb = (sin x - x * cos x) / x ^ 2) :
    deriv (fun x ↦ sin x / x) x = -jb := by
  subst ejb
  have hder : HasDerivAt (fun x ↦ sin x / x) _ x :=
    (hasDerivAt_id' _).sin.fun_div (hasDerivAt_id' _) (by positivity)
  rw [hder.deriv]
  ring

/-- For x > 0, the derivative of the spherical Bessel function j₁ is j₀(x) − 2j₁(x)/x. -/
theorem deriv_j1_eq_j0_sub_two_j1_div_x (x ja jb : ℝ) (hx : 0 < x) (eja : ja = sin x / x)
    (ejb : jb = (sin x - x * cos x) / x ^ 2) :
    deriv (fun x ↦ (sin x - x * cos x) / x ^ 2) x = ja - 2 * jb / x := by
  subst ejb eja
  have hder : HasDerivAt (fun x ↦ (sin x - x * cos x) / x ^ 2) _ x :=
    ((hasDerivAt_id' _).sin.fun_sub ((hasDerivAt_id' _).fun_mul (hasDerivAt_id' _).cos)).fun_div ((hasDerivAt_id' _).fun_pow 2) (by positivity)
  rw [hder.deriv]
  field_simp
  ring

/-- For x > 0, the derivative of the sum j₀² + j₁² is −4j₁(x)²/x. -/
theorem deriv_j0_sq_add_j1_sq_eq_neg_four_j1_sq_div_x (x jb : ℝ) (hx : 0 < x) (ejb : jb = (sin x - x * cos x) / x ^ 2) :
    deriv (fun x ↦ (sin x / x) ^ 2 + ((sin x - x * cos x) / x ^ 2) ^ 2) x = (-4) * jb ^ 2 / x := by
  subst ejb
  have hder : HasDerivAt (fun x ↦ (sin x / x) ^ 2 + ((sin x - x * cos x) / x ^ 2) ^ 2) _ x :=
    (((hasDerivAt_id' _).sin.fun_div (hasDerivAt_id' _) (by positivity)).fun_pow 2).fun_add ((((hasDerivAt_id' _).sin.fun_sub ((hasDerivAt_id' _).fun_mul (hasDerivAt_id' _).cos)).fun_div ((hasDerivAt_id' _).fun_pow 2) (by positivity)).fun_pow 2)
  rw [hder.deriv]
  grind

end SphericalBesselDerivativesForTheExchange
